import Mathlib

/-!
# Ion removal of a chlorinated GaAs layer: derivatives for floor depth and etch ratio

A GaAs ridge is etched in N cycles. Each cycle restores a chlorinated layer of thickness h on floor and sidewalls. Ar ions remove only this layer, by first-order kinetics with one cross-section σ. At floor fluence F per cycle, the floor dose is D = σF and the wall dose is rD, where r is the wall-to-floor flux ratio. The floor depth is H[1 − exp(−D)], with H = Nh.

x1 and x2 are the floor depths at fluences F₁ and 2F₁, and ps = x2/x1 − 1 = exp(−σF₁) is the fraction of the floor layer surviving an ion step at F₁. Hence H = x1²/(2·x1 − x2).

The lateral-to-vertical etch ratio A = [1 − exp(−rD)]/[1 − exp(−D)] obeys d ln A/dD = [q(rD) − q(D)]/D, where q(x) = x/(exp(x) − 1) and x is a dimensionless dose, D or rD.
-/

open Real

namespace IonRemovalOfAChlorinatedGaas

/-- For positive floor depths with x2 ≠ 2·x1, the derivative of the full-removal depth H = x1²/(2·x1 − x2) with respect to x2, at fixed x1, is 1/(1 − ps)², where ps = x2/x1 − 1. -/
theorem full_removal_depth_deriv_wrt_second_floor_depth (x1 x2 ps : ℝ) (hx1 : 0 < x1) (hx2 : 0 < x2) (hne : 2 * x1 - x2 ≠ 0)
    (hne1 : (1 - ps) ^ 2 ≠ 0) (eps : ps = x2 / x1 - 1) :
    deriv (fun x2 ↦ x1 ^ 2 / (2 * x1 - x2)) x2 = 1 / (1 - ps) ^ 2 := by
  subst eps
  have hder : HasDerivAt (fun x2 ↦ x1 ^ 2 / (2 * x1 - x2)) _ x2 :=
    (hasDerivAt_const _ (x1 ^ 2)).fun_div ((hasDerivAt_id' _).const_sub (2 * x1)) hne
  rw [hder.deriv]
  grind

/-- At a positive dose x, the derivative of q(x) = x/(exp(x) − 1) with respect to x is (exp(x) − 1 − x·exp(x))/(exp(x) − 1)². -/
theorem deriv_dose_function_q (x : ℝ) (hx : 0 < x) (hne : exp x - 1 ≠ 0) (hne1 : (exp x - 1) ^ 2 ≠ 0) :
    deriv (fun x ↦ x / (exp x - 1)) x = (exp x - 1 - x * exp x) / (exp x - 1) ^ 2 := by
  have hder : HasDerivAt (fun x ↦ x / (exp x - 1)) _ x :=
    (hasDerivAt_id' _).fun_div ((hasDerivAt_id' _).exp.sub_const 1) hne
  rw [hder.deriv]
  ring

/-- At a positive dose x, the numerator exp(x) − 1 − x·exp(x) of dq/dx has derivative −x·exp(x) with respect to x. -/
theorem deriv_numerator_of_q_slope (x : ℝ) (hx : 0 < x) :
    deriv (fun x ↦ exp x - 1 - x * exp x) x = (-x) * exp x := by
  have hder : HasDerivAt (fun x ↦ exp x - 1 - x * exp x) _ x :=
    ((hasDerivAt_id' _).exp.sub_const 1).fun_sub ((hasDerivAt_id' _).fun_mul (hasDerivAt_id' _).exp)
  rw [hder.deriv]
  ring

end IonRemovalOfAChlorinatedGaas
